import Mathlib

/-!
# First-order error propagation for the volume ratio and tetragonality of distorted SrTiO₃

Cubic perovskite SrTiO₃ has a primitive cell of edge x0. A distorted low-temperature phase is indexed on a body-centred cell with right angles and edges xa, xa, xc. This cell holds two lattice points, so the ratio of the primitive cell volumes, distorted to cubic, is rsym = xa²·xc/(2·x0³). The tetragonality tsym = xc/(√2·xa) − 1 measures the departure from a cubic metric.

The lengths xa and xc each have standard deviation u1, and x0 has standard deviation u2. All lengths and standard deviations are positive. The errors are taken as independent and propagated to first order: the variance of a derived quantity is the sum, over the lengths, of the squares of (partial derivative × standard deviation). This sum is the left side of each theorem, where deriv is the partial derivative with respect to the length named after fun.
-/

open Real

namespace FirstOrderErrorPropagationForThe

/-- The first-order variance of the primitive volume ratio rsym, from the errors in xa, xc and x0, equals rsym²·[(2·u1/xa)² + (u1/xc)² + (3·u2/x0)²]. -/
theorem primitive_volume_ratio_propagated_variance (xa xc x0 u1 u2 rsym : ℝ) (hxa : 0 < xa) (hxc : 0 < xc) (hx0 : 0 < x0) (hu1 : 0 < u1)
    (hu2 : 0 < u2) (ersym : rsym = xa ^ 2 * xc / (2 * x0 ^ 3)) :
    (deriv (fun xa ↦ xa ^ 2 * xc / (2 * x0 ^ 3)) xa * u1) ^ 2 + (deriv (fun xc ↦ xa ^ 2 * xc / (2 * x0 ^ 3)) xc * u1) ^ 2 + (deriv (fun x0 ↦ xa ^ 2 * xc / (2 * x0 ^ 3)) x0 * u2) ^ 2 = rsym ^ 2 * ((2 * u1 / xa) ^ 2 + (u1 / xc) ^ 2 + (3 * u2 / x0) ^ 2) := by
  subst ersym
  have hder1 : HasDerivAt (fun xa ↦ xa ^ 2 * xc / (2 * x0 ^ 3)) _ xa :=
    (((hasDerivAt_id' _).fun_pow 2).mul_const xc).div_const (2 * x0 ^ 3)
  have hder2 : HasDerivAt (fun xc ↦ xa ^ 2 * xc / (2 * x0 ^ 3)) _ xc :=
    ((hasDerivAt_id' _).const_mul (xa ^ 2)).div_const (2 * x0 ^ 3)
  have hder3 : HasDerivAt (fun x0 ↦ xa ^ 2 * xc / (2 * x0 ^ 3)) _ x0 :=
    (hasDerivAt_const _ (xa ^ 2 * xc)).fun_div (((hasDerivAt_id' _).fun_pow 3).const_mul 2) (by positivity)
  rw [hder1.deriv, hder2.deriv, hder3.deriv]
  field_simp
  ring

/-- The first-order variance of the tetragonality tsym, from the errors in xa and xc, equals (1 + tsym)²·u1²·(1/xa² + 1/xc²). -/
theorem tetragonality_propagated_variance (xa xc u1 tsym : ℝ) (hxa : 0 < xa) (hxc : 0 < xc) (hu1 : 0 < u1)
    (etsym : tsym = xc / (√2 * xa) - 1) :
    (deriv (fun xa ↦ xc / (√2 * xa) - 1) xa * u1) ^ 2 + (deriv (fun xc ↦ xc / (√2 * xa) - 1) xc * u1) ^ 2 = (1 + tsym) ^ 2 * u1 ^ 2 * (1 / xa ^ 2 + 1 / xc ^ 2) := by
  subst etsym
  have hder1 : HasDerivAt (fun xa ↦ xc / (√2 * xa) - 1) _ xa :=
    ((hasDerivAt_const _ xc).fun_div ((hasDerivAt_id' _).const_mul (√2)) (by positivity)).sub_const 1
  have hder2 : HasDerivAt (fun xc ↦ xc / (√2 * xa) - 1) _ xc :=
    ((hasDerivAt_id' _).div_const (√2 * xa)).sub_const 1
  rw [hder1.deriv, hder2.deriv]
  field_simp
  ring

end FirstOrderErrorPropagationForThe
